import Mathlib

/-!
# Bulk Gibbs energy of melting with unequal heat capacities

The melting point of a small particle depends on the bulk Gibbs energy difference per atom between liquid and solid, gₗ − gₛ. At fixed pressure the bulk phases coexist at the temperature Tz, with latent heat el per atom. Their heat capacities per atom differ by a constant dc = cₗ − cₛ. The theorems take el, Tz and dc to be positive. The variable t = 1 − T/Tz is the relative undercooling, so the temperature is T = Tz·(1 − t). Integrating from Tz gives the liquid-minus-solid differences per atom el + dc·(T − Tz) for the enthalpy and el/Tz + dc·log(T/Tz) for the entropy, where log is the natural logarithm. These expressions are taken as given. The Gibbs energy is g = h − Ts, with enthalpy h and entropy s, and dgt denotes gₗ − gₛ as expressed through t.
-/

open Real

namespace BulkGibbsEnergyOfMeltingWith

/-- For positive undercooling t, the enthalpy difference minus T = Tz·(1 − t) times the entropy difference equals dgt = el·t − dc·Tz·(t + (1 − t)·log(1 − t)). -/
theorem gibbs_difference_in_terms_of_undercooling (el Tz dc t dgt : ℝ) (hel : 0 < el) (hTz : 0 < Tz) (hdc : 0 < dc) (ht : 0 < t)
    (edgt : dgt = el * t - dc * Tz * (t + (1 - t) * log (1 - t))) :
    el + dc * (Tz * (1 - t) - Tz) - Tz * (1 - t) * (el / Tz + dc * log (Tz * (1 - t) / Tz)) = dgt := by
  subst edgt
  field_simp
  ring

/-- At bulk coexistence, t = 0, the derivative of the Gibbs energy difference el·t − dc·Tz·(t + (1 − t)·log(1 − t)) with respect to t equals the latent heat el, independently of the heat capacity difference dc. -/
theorem gibbs_difference_slope_at_coexistence_eq_latent_heat (el Tz dc : ℝ) (hel : 0 < el) (hTz : 0 < Tz) (hdc : 0 < dc) :
    deriv (fun t ↦ el * t - dc * Tz * (t + (1 - t) * log (1 - t))) 0 = el := by
  have hder : HasDerivAt (fun t ↦ el * t - dc * Tz * (t + (1 - t) * log (1 - t))) _ 0 :=
    ((hasDerivAt_id' _).const_mul el).fun_sub (((hasDerivAt_id' _).fun_add (((hasDerivAt_id' _).const_sub 1).fun_mul (((hasDerivAt_id' _).const_sub 1).log (by positivity)))).const_mul (dc * Tz))
  rw [hder.deriv]
  norm_num

end BulkGibbsEnergyOfMeltingWith
